import Mathlib

/-!
# Steady currents of a model arc in a resistive, inductive loop and their linear growth rates

A battery of voltage Vs drives a current cur > 0 through a resistance r, an inductance ell and an arc, all in series. The model arc has voltage V₀ + p/cur, with constant voltage V₀ and constant power p, and follows the current without delay. Kirchhoff's voltage law gives ell·d(cur)/dt = Vs − V₀ − r·cur − p/cur.

For Vs > V₀ + 2√(p·r) there are two steady currents, the lower a and the higher b, with r·(a + b) = Vs − V₀ and r·a·b = p. With these relations taken as given, the voltage across the inductance is r·(a + b) − r·cur − r·a·b/cur. Dividing it by ell gives d(cur)/dt, whose derivative with respect to cur at a steady current is the linear growth rate of a small deviation. The theorems assume all their variables positive, but do not assume a < b.
-/

open Real

namespace SteadyCurrentsOfAModelArc

/-- The derivative with respect to the current of r·cur + p/cur, the voltage across resistor and arc less the constant V₀, is r − p/cur². -/
theorem differential_resistance_of_resistor_and_arc (cur r p : ℝ) (hcur : 0 < cur) (hr : 0 < r) (hp : 0 < p) :
    deriv (fun cur ↦ r * cur + p / cur) cur = r - p / cur ^ 2 := by
  have hder : HasDerivAt (fun cur ↦ r * cur + p / cur) _ cur :=
    ((hasDerivAt_id' _).const_mul r).fun_add ((hasDerivAt_const _ p).fun_div (hasDerivAt_id' _) (by positivity))
  rw [hder.deriv]
  ring

/-- The voltage across the inductance, written in terms of the steady currents a and b, factorises as −r·(cur − a)·(cur − b)/cur. -/
theorem inductor_voltage_factorises_at_steady_currents (cur a b r : ℝ) (hcur : 0 < cur) (ha : 0 < a) (hb : 0 < b) (hr : 0 < r) :
    r * (a + b) - r * cur - r * a * b / cur = (-r) * (cur - a) * (cur - b) / cur := by
  field_simp
  ring

/-- At the steady current a, the derivative of the current's rate of change with respect to the current is r·(b − a)/(ell·a). -/
theorem linear_growth_rate_at_lower_steady_current (a b r ell : ℝ) (ha : 0 < a) (hb : 0 < b) (hr : 0 < r) (hell : 0 < ell) :
    deriv (fun cur ↦ (r * (a + b) - r * cur - r * a * b / cur) / ell) a = r * (b - a) / (ell * a) := by
  have hder : HasDerivAt (fun cur ↦ (r * (a + b) - r * cur - r * a * b / cur) / ell) _ a :=
    ((((hasDerivAt_id' _).const_mul r).const_sub (r * (a + b))).fun_sub ((hasDerivAt_const _ (r * a * b)).fun_div (hasDerivAt_id' _) (by positivity))).div_const ell
  rw [hder.deriv]
  field_simp
  ring

/-- At the steady current b, the derivative of the current's rate of change with respect to the current is −r·(b − a)/(ell·b). -/
theorem linear_growth_rate_at_higher_steady_current (a b r ell : ℝ) (ha : 0 < a) (hb : 0 < b) (hr : 0 < r) (hell : 0 < ell) :
    deriv (fun cur ↦ (r * (a + b) - r * cur - r * a * b / cur) / ell) b = (-r) * (b - a) / (ell * b) := by
  have hder : HasDerivAt (fun cur ↦ (r * (a + b) - r * cur - r * a * b / cur) / ell) _ b :=
    ((((hasDerivAt_id' _).const_mul r).const_sub (r * (a + b))).fun_sub ((hasDerivAt_const _ (r * a * b)).fun_div (hasDerivAt_id' _) (by positivity))).div_const ell
  rw [hder.deriv]
  field_simp
  ring

end SteadyCurrentsOfAModelArc
